import Mathlib

/-!
# Annihilation of threading dislocations in a growing diamond film

A diamond film grows on iridium with a flat growth front, crossed by straight, inclined threading dislocations with Burgers vector +b or −b. All lines have the same slope t (lateral shift per grown thickness), and their azimuths are uniformly distributed. Two opposite lines annihilate when their crossing points with the front come within the capture radius r_A. Opposite lines further apart are uncorrelated, the film is laterally homogeneous, and no new lines form.

x is the film thickness, measured from the plane where the model starts to apply, and kk = (4/π)·r_A·t is the annihilation coefficient, a length. Densities count lines per unit area of the front: r0 is the total density at x = 0, rho the total density at x for equal classes, and rhou that for unequal classes. dl is the constant excess of +b over −b lines, and qq = (rhou − dl)/(rhou + dl).
-/

open Real

namespace AnnihilationOfThreadingDislocationsInA

/-- For equal classes, the density rho = r0/(1 + kk·r0·x) satisfies the second-order rate law d rho/dx = −kk·rho². -/
theorem balanced_density_satisfies_rate_law (x kk r0 rho : ℝ) (hx : 0 < x) (hkk : 0 < kk) (hr0 : 0 < r0)
    (erho : rho = r0 / (1 + kk * r0 * x)) :
    deriv (fun x ↦ r0 / (1 + kk * r0 * x)) x = (-kk) * rho ^ 2 := by
  subst erho
  have hder : HasDerivAt (fun x ↦ r0 / (1 + kk * r0 * x)) _ x :=
    (hasDerivAt_const _ r0).fun_div (((hasDerivAt_id' _).const_mul (kk * r0)).const_add 1) (by positivity)
  rw [hder.deriv]
  field_simp
  ring

/-- For equal classes, the density rho lies below 1/(kk·x) by the relative amount 1/(1 + kk·r0·x). -/
theorem relative_shortfall_below_inverse_thickness_law (x kk r0 rho : ℝ) (hx : 0 < x) (hkk : 0 < kk) (hr0 : 0 < r0)
    (erho : rho = r0 / (1 + kk * r0 * x)) :
    1 - kk * x * rho = 1 / (1 + kk * r0 * x) := by
  subst erho
  field_simp
  ring

/-- For equal classes at fixed thickness, the relative sensitivity of the density to its initial value, (r0/rho)·∂rho/∂r0, equals 1/(1 + kk·r0·x). -/
theorem relative_sensitivity_to_initial_density (x kk r0 rho : ℝ) (hx : 0 < x) (hkk : 0 < kk) (hr0 : 0 < r0)
    (erho : rho = r0 / (1 + kk * r0 * x)) :
    r0 / rho * deriv (fun r0 ↦ r0 / (1 + kk * r0 * x)) r0 = 1 / (1 + kk * r0 * x) := by
  subst erho
  have hder : HasDerivAt (fun r0 ↦ r0 / (1 + kk * r0 * x)) _ r0 :=
    (hasDerivAt_id' _).fun_div ((((hasDerivAt_id' _).const_mul kk).mul_const x).const_add 1) (by positivity)
  rw [hder.deriv]
  field_simp
  ring

/-- For unequal classes, the density rhou = dl·(1 + qq)/(1 − qq), with qq = (r0 − dl)/(r0 + dl)·exp(−2·kk·dl·x), satisfies the rate law d rhou/dx = −kk·(rhou² − dl²). -/
theorem unbalanced_density_satisfies_rate_law (x kk r0 dl qq rhou : ℝ) (hx : 0 < x) (hkk : 0 < kk) (hr0 : 0 < r0) (hdl : 0 < dl)
    (hne : 1 - qq ≠ 0) (hne1 : 1 - (r0 - dl) / (r0 + dl) * exp ((-2) * kk * dl * x) ≠ 0)
    (eqq : qq = (r0 - dl) / (r0 + dl) * exp ((-2) * kk * dl * x))
    (erhou : rhou = dl * (1 + qq) / (1 - qq)) :
    deriv (fun x ↦ dl * (1 + (r0 - dl) / (r0 + dl) * exp ((-2) * kk * dl * x)) / (1 - (r0 - dl) / (r0 + dl) * exp ((-2) * kk * dl * x))) x = (-kk) * (rhou ^ 2 - dl ^ 2) := by
  subst erhou eqq
  have hder : HasDerivAt (fun x ↦ dl * (1 + (r0 - dl) / (r0 + dl) * exp ((-2) * kk * dl * x)) / (1 - (r0 - dl) / (r0 + dl) * exp ((-2) * kk * dl * x))) _ x :=
    (((((hasDerivAt_id' _).const_mul ((-2) * kk * dl)).exp.const_mul ((r0 - dl) / (r0 + dl))).const_add 1).const_mul dl).fun_div ((((hasDerivAt_id' _).const_mul ((-2) * kk * dl)).exp.const_mul ((r0 - dl) / (r0 + dl))).const_sub 1) hne1
  rw [hder.deriv]
  grind

end AnnihilationOfThreadingDislocationsInA
